import Mathlib

/-!
# Weak ferromagnetism from the Dzyaloshinskii invariant

A model antiferromagnet of the α-Fe₂O₃ kind has four magnetic atoms per primitive cell, with spins S₁ to S₄ (mean moments divided by the full moment) in sequence along the trigonal axis z. The x axis lies along a twofold axis. Mx, My, Mz are the components of the magnetisation M = (S₁ + S₂ + S₃ + S₄)/4, and Lx, Ly, Lz those of the antiferromagnetic vector L = (S₁ − S₂ − S₃ + S₄)/4.

Without an applied field, the energy per magnetic atom is taken as f = (B/2)M² + D(LxMy − LyMx), apart from terms in L alone. B > 0 sets the cost of magnetisation, and D is the coefficient of the Dzyaloshinskii invariant. A uniaxial anisotropy (a/2)Lz² with coefficient a is added in the last theorem. The symbol quart stands for the fourth-order term Mz(Lx³ − 3LxLy²).
-/

open Real

namespace WeakFerromagnetismFromTheDzyaloshinskiiInvariant

/-- The energy f equals B/2 times a sum of three squares, which vanish at Mx = DLy/B, My = −DLx/B and Mz = 0, minus D²(Lx² + Ly²)/(2B). -/
theorem energy_eq_completed_squares (B D Lx Ly Mx My Mz f : ℝ) (hB : 0 < B)
    (ef : f = B / 2 * (Mx ^ 2 + My ^ 2 + Mz ^ 2) + D * (Lx * My - Ly * Mx)) :
    f = B / 2 * ((Mx - D * Ly / B) ^ 2 + (My + D * Lx / B) ^ 2 + Mz ^ 2) - D ^ 2 * (Lx ^ 2 + Ly ^ 2) / (2 * B) := by
  subst ef
  field_simp
  ring

/-- The fourth-order term Mz(Lx³ − 3LxLy²) keeps its value when Mz and Lx change sign and Ly stays the same, as under the twofold rotation about x. -/
theorem quartic_term_invariant_under_twofold_rotation (Lx Ly Mz quart : ℝ) (equart : quart = Mz * (Lx ^ 3 - 3 * Lx * Ly ^ 2)) :
    (-Mz) * ((-Lx) ^ 3 - 3 * (-Lx) * Ly ^ 2) = quart := by
  subst equart
  ring

/-- The fourth-order term Mz(Lx³ − 3LxLy²) keeps its value when L is rotated by 120° about the trigonal axis and Mz stays the same. -/
theorem quartic_term_invariant_under_threefold_rotation (Lx Ly Mz quart : ℝ) (equart : quart = Mz * (Lx ^ 3 - 3 * Lx * Ly ^ 2)) :
    Mz * (((-Lx) / 2 - √3 / 2 * Ly) ^ 3 - 3 * ((-Lx) / 2 - √3 / 2 * Ly) * (√3 / 2 * Lx - Ly / 2) ^ 2) = quart := by
  subst equart
  grind

/-- With Mx = DLy/B, My = −DLx/B and Mz = 0 inserted, the energy including the uniaxial anisotropy equals (a + D²/B)Lz²/2 − D²L²/(2B). -/
theorem energy_with_anisotropy_at_canted_magnetisation (B D Lx Ly Lz a : ℝ) (hB : 0 < B) :
    a / 2 * Lz ^ 2 + (B / 2 * ((D * Ly / B) ^ 2 + ((-D) * Lx / B) ^ 2 + 0 ^ 2) + D * (Lx * ((-D) * Lx / B) - Ly * (D * Ly / B))) = (a + D ^ 2 / B) * Lz ^ 2 / 2 - D ^ 2 * (Lx ^ 2 + Ly ^ 2 + Lz ^ 2) / (2 * B) := by
  field_simp
  ring

end WeakFerromagnetismFromTheDzyaloshinskiiInvariant
